import Mathlib

/-!
# Sensitivity of the equal read margin of a three-level memory cell to the level widths

A memory cell stores one of three levels, ordered by threshold voltage. The width of a level is the standard deviation of its threshold voltage: p for the lowest level, q for the inner level and g for the highest. The two outer means are a fixed distance w apart. All four quantities are positive. The inner mean and the two read levels are adjustable, and moving them leaves the widths unchanged. A margin is the distance from a read level to an adjacent mean, in units of that level's width. The smallest margin is largest when all margins are equal, and it is then z = w/S, where S = (p + q) + (q + g) = p + 2q + g adds the pair sums of widths at the two boundaries. The theorems take this expression for z as given and differentiate it.
-/

open Real

namespace SensitivityOfTheEqualReadMargin

/-- The derivative of the equal margin z = w/(p + q + (q + g)) with respect to the inner width q, at fixed window and outer widths, is −2w/(p + 2q + g)². -/
theorem equal_margin_deriv_inner_width (p q w g : ℝ) (hp : 0 < p) (hq : 0 < q) (hw : 0 < w) (hg : 0 < g) :
    deriv (fun q ↦ w / (p + q + (q + g))) q = (-2) * w / (p + 2 * q + g) ^ 2 := by
  have hder : HasDerivAt (fun q ↦ w / (p + q + (q + g))) _ q :=
    (hasDerivAt_const _ w).fun_div (((hasDerivAt_id' _).const_add p).fun_add ((hasDerivAt_id' _).add_const g)) (by positivity)
  rw [hder.deriv]
  ring

/-- The derivative of the equal margin z = w/(p + q + (q + g)) with respect to the width p of the lowest level, with the window and the other two widths fixed, is −w/(p + 2q + g)². -/
theorem equal_margin_deriv_lowest_level_width (p q w g : ℝ) (hp : 0 < p) (hq : 0 < q) (hw : 0 < w) (hg : 0 < g) :
    deriv (fun p ↦ w / (p + q + (q + g))) p = (-w) / (p + 2 * q + g) ^ 2 := by
  have hder : HasDerivAt (fun p ↦ w / (p + q + (q + g))) _ p :=
    (hasDerivAt_const _ w).fun_div (((hasDerivAt_id' _).add_const q).add_const (q + g)) (by positivity)
  rw [hder.deriv]
  ring

end SensitivityOfTheEqualReadMargin
